import Mathlib

/-!
# Edge peak of the current density under Tafel kinetics

An electrode meets an insulator at an edge, in an electrolyte of uniform composition and conductivity κ. The metal is an equipotential and the current follows Tafel kinetics, with slope b per factor e in current. B is the angle in radians between electrode and insulator, measured through the electrolyte. Near the edge the primary current density, the one without kinetics, varies with the distance r as r^(−p), where p = 1 − π/(2B). For B > π/2, the ratio of edge to average current density scales as w^(−p/(1−p)) when the Wagner number w = κb/(i_avg·L) tends to 0. Here i_avg is the average current density and L the electrode width. For a long flat strip flush with an insulating plane (B = π), with a remote counter electrode, the ratio is taken as 1 + 1/(2πw) at every w > 0.
-/

open Real

namespace EdgePeakOfTheCurrentDensity

/-- With p = 1 − π/(2B), the Tafel exponent p/(1 − p) equals 2B/π − 1. -/
theorem tafel_peak_exponent_eq_of_edge_angle (B : ℝ) (hB : 0 < B) :
    (1 - π / (2 * B)) / (π / (2 * B)) = 2 * B / π - 1 := by
  field_simp

/-- The slope of the edge peak 1 + 1/(2πw) against the Wagner number w on a log-log plot is −1/(1 + 2πw). -/
theorem log_slope_of_flush_strip_edge_peak (w : ℝ) (hw : 0 < w) :
    w * deriv (fun w ↦ log (1 + 1 / (2 * π * w))) w = (-1) / (1 + 2 * π * w) := by
  have hder : HasDerivAt (fun w ↦ log (1 + 1 / (2 * π * w))) _ w :=
    (((hasDerivAt_const _ 1).fun_div ((hasDerivAt_id' _).const_mul (2 * π)) (by positivity)).const_add 1).log (by positivity)
  rw [hder.deriv]
  field_simp
  ring

end EdgePeakOfTheCurrentDensity
